import Mathlib

/-!
# Constraint counting and the rigidity threshold of amorphous Ga₂O₃ with partly active bond angles

Amorphous Ga₂O₃ is modelled as a network of Ga–O bonds, each one constraint. An atom with k≥2 bonds has 2k−3 listed angles; each active one adds a constraint. With mean coordination r and active fraction f of all listed angles, there are r/2+f(2r−3) constraints per atom. At the threshold, constraints equal degrees of freedom: 3 per atom, 15 per formula unit. If a fraction x1 of the atoms is onefold, there are 2r−3+x1 listed angles per atom.

The mean Ga coordination is g, so that of O is 2g/3; fa and fo are the probabilities that a listed angle at Ga and at O, respectively, is active.

In a Ga₂O₂ ring, two bonds of lengths a and b enclose the angle th at one Ga atom. The O–O distance d obeys d² = a²+b²−2ab·cos(th).
-/

open Real

namespace ConstraintCountingAndTheRigidityThreshold

/-- At the mean coordination r_c = 6(1+f)/(1+4f), the number of constraints per atom equals 3. -/
theorem constraints_balance_at_threshold_coordination (f : ℝ) (hf : 0 < f) :
    6 * (1 + f) / (1 + 4 * f) / 2 + f * (2 * (6 * (1 + f) / (1 + 4 * f)) - 3) = 3 := by
  field_simp
  ring

/-- The shortfall of constraints per atom, 3 − (r/2 + f(2r−3)), equals (1+4f)/2 times r_c − r, where r_c = 6(1+f)/(1+4f). -/
theorem constraint_shortfall_proportional_to_coordination_deficit (r f : ℝ) (hr : 0 < r) (hf : 0 < f) :
    3 - (r / 2 + f * (2 * r - 3)) = (1 + 4 * f) / 2 * (6 * (1 + f) / (1 + 4 * f) - r) := by
  field_simp
  ring

/-- At a given mean coordination r with 4r − 6 ≠ 0, setting f = (6−r)/(4r−6) makes the constraint count per atom equal to 3. -/
theorem constraints_balance_at_threshold_active_fraction (r : ℝ) (hr : 0 < r) (hne : 4 * r - 6 ≠ 0) :
    r / 2 + (6 - r) / (4 * r - 6) * (2 * r - 3) = 3 := by
  grind

/-- With a fraction x1 of onefold atoms, the constraint count per atom, r/2 + f(2r−3+x1), equals 3 at the mean coordination r = (6(1+f) − 2f·x1)/(1+4f). -/
theorem constraints_balance_with_onefold_atoms (f x1 : ℝ) (hf : 0 < f) (hx1 : 0 < x1) :
    (6 * (1 + f) - 2 * f * x1) / (1 + 4 * f) / 2 + f * (2 * ((6 * (1 + f) - 2 * f * x1) / (1 + 4 * f)) - 3 + x1) = 3 := by
  field_simp
  ring

/-- The 2g bonds of a formula unit and the active angles on its two Ga atoms (mean coordination g) and three O atoms (mean coordination 2g/3) add up to 2g + fa(4g−6) + fo(4g−9) constraints. -/
theorem constraint_count_per_formula_unit (g fa fo : ℝ) (hg : 0 < g) (hfa : 0 < fa) (hfo : 0 < fo) :
    2 * g + fa * 2 * (2 * g - 3) + fo * 3 * (2 * (2 * g / 3) - 3) = 2 * g + fa * (4 * g - 6) + fo * (4 * g - 9) := by
  ring

/-- At the mean Ga coordination g = (15+6fa+9fo)/(2+4fa+4fo), the constraint count per formula unit equals 15. -/
theorem constraints_balance_at_threshold_gallium_coordination (fa fo : ℝ) (hfa : 0 < fa) (hfo : 0 < fo) :
    2 * ((15 + 6 * fa + 9 * fo) / (2 + 4 * fa + 4 * fo)) + fa * (4 * ((15 + 6 * fa + 9 * fo) / (2 + 4 * fa + 4 * fo)) - 6) + fo * (4 * ((15 + 6 * fa + 9 * fo) / (2 + 4 * fa + 4 * fo)) - 9) = 15 := by
  field_simp
  ring

/-- The derivative of d²/2, half the squared O–O distance in the ring, with respect to the bond length a at fixed b and th is a − b·cos(th). -/
theorem half_squared_oxygen_distance_deriv_first_bond (a b th : ℝ) (ha : 0 < a) (hb : 0 < b) (hth : 0 < th) :
    deriv (fun a ↦ (a ^ 2 + b ^ 2 - 2 * a * b * cos th) / 2) a = a - b * cos th := by
  have hder : HasDerivAt (fun a ↦ (a ^ 2 + b ^ 2 - 2 * a * b * cos th) / 2) _ a :=
    ((((hasDerivAt_id' _).fun_pow 2).add_const (b ^ 2)).fun_sub ((((hasDerivAt_id' _).const_mul 2).mul_const b).mul_const (cos th))).div_const 2
  rw [hder.deriv]
  ring

/-- The derivative of d²/2 with respect to the bond length b at fixed a and th is b − a·cos(th). -/
theorem half_squared_oxygen_distance_deriv_second_bond (a b th : ℝ) (ha : 0 < a) (hb : 0 < b) (hth : 0 < th) :
    deriv (fun b ↦ (a ^ 2 + b ^ 2 - 2 * a * b * cos th) / 2) b = b - a * cos th := by
  have hder : HasDerivAt (fun b ↦ (a ^ 2 + b ^ 2 - 2 * a * b * cos th) / 2) _ b :=
    ((((hasDerivAt_id' _).fun_pow 2).const_add (a ^ 2)).fun_sub (((hasDerivAt_id' _).const_mul (2 * a)).mul_const (cos th))).div_const 2
  rw [hder.deriv]
  ring

/-- The derivative of d²/2 with respect to the ring angle th at Ga, at fixed bond lengths a and b, is ab·sin(th). -/
theorem half_squared_oxygen_distance_deriv_ring_angle (a b th : ℝ) (ha : 0 < a) (hb : 0 < b) (hth : 0 < th) :
    deriv (fun th ↦ (a ^ 2 + b ^ 2 - 2 * a * b * cos th) / 2) th = a * b * sin th := by
  have hder : HasDerivAt (fun th ↦ (a ^ 2 + b ^ 2 - 2 * a * b * cos th) / 2) _ th :=
    (((hasDerivAt_id' _).cos.const_mul (2 * a * b)).const_sub (a ^ 2 + b ^ 2)).div_const 2
  rw [hder.deriv]
  ring

end ConstraintCountingAndTheRigidityThreshold
